import Mathlib

/-!
# Narrowing of the space between resist lines bent by capillary forces

A resist line of height hs, clamped at its foot, stands between an empty space and a space of width ss filled with rinse liquid of surface tension gs and contact angle t (radians). Its load-bearing core, of width bs and plane-strain modulus Es, is an elastic Euler–Bernoulli beam. The horizontal loads, evaluated on the undeformed geometry, are the Laplace pressure p = 2·gs·cos t/ss and the top-edge force per length gs·sin t. The ratio of edge-force moment to pressure moment at the foot is ep = ss·tan t/hs; the theorems treat ep as any positive number.

The beam formulas for the foot stress, σ = 6·gs·cos t·hs²·(1 + ep)/(ss·bs²), and the top displacement, u = 3·p·hs⁴·(1 + 4·ep/3)/(2·Es·bs³), are taken as given. If the line across the filled space bends equally, the space narrows by the fraction 2u/ss.
-/

open Real

namespace NarrowingOfTheSpaceBetweenResist

/-- For positive parameters and cos t ≠ 0, the relative narrowing 2u/ss equals σ²·bs/(6·gs·Es·cos t) times the edge-force factor (1 + 4·ep/3)/(1 + ep)², with u and σ written out by their beam formulas. -/
theorem relative_narrowing_in_terms_of_foot_stress (hs ss bs gs Es ep t : ℝ) (hhs : 0 < hs) (hss : 0 < ss) (hbs : 0 < bs) (hgs : 0 < gs)
    (hEs : 0 < Es) (hep : 0 < ep) (ht : 0 < t) (hne : 6 * gs * Es * cos t ≠ 0) :
    2 / ss * 3 * (2 * gs * cos t / ss) * hs ^ 4 / (2 * Es * bs ^ 3) * (1 + 4 * ep / 3) = (6 * gs * cos t * hs ^ 2 * (1 + ep) / (ss * bs ^ 2)) ^ 2 * bs / (6 * gs * Es * cos t) * (1 + 4 * ep / 3) / (1 + ep) ^ 2 := by
  field_simp
  ring

/-- For a positive moment ratio ep, the denominator (1 + ep)² of the edge-force factor minus its numerator 1 + 4·ep/3 equals 2·ep/3 + ep². -/
theorem edge_force_factor_denominator_minus_numerator (ep : ℝ) (hep : 0 < ep) :
    (1 + ep) ^ 2 - (1 + 4 * ep / 3) = 2 * ep / 3 + ep ^ 2 := by
  ring

end NarrowingOfTheSpaceBetweenResist
